import Mathlib

/-!
# Inversion electrons at a (110) wall of a wide silicon fin: algebraic steps

Electrons at a (110) wall of a wide silicon fin are treated in the effective-mass Hartree approximation at zero temperature, occupying only the lowest subband. Per wall, n is the electron sheet density and N that of the uniform ionised acceptors. The Fang–Howard trial envelope is ψ ∝ z·exp(−bz/2), with z the distance from the impenetrable wall and centroid z_c = 3/b. With u = bz, the electron fraction beyond z is Q = exp(−u)(1 + u + u²/2).

In units of q²z_c/ε (q elementary charge, ε silicon permittivity), an electron's mean potential energy is N + 11n/16; at the energy-minimising b its kinetic energy is (N + 11n/32)/2.

The longitudinal and transverse valley masses are p and r. For valleys at 45° to the wall normal, the inverse mass tensor has diagonal components (1/p + 1/r)/2 (twice, including the normal) and 1/r, and mixed component ±(1/p − 1/r)/2.
-/

open Real

namespace InversionElectronsAtAWallOf

/-- For u > 0, the square of 1 + u + u²/2, the polynomial factor of the electron fraction Q, equals 1 + 2u + 2u² + u³ + u⁴/4. -/
theorem fang_howard_tail_polynomial_squared (u : ℝ) (hu : 0 < u) :
    (1 + u + u ^ 2 / 2) ^ 2 = 1 + 2 * u + 2 * u ^ 2 + u ^ 3 + u ^ 4 / 4 := by
  ring

/-- For positive valley masses p and r, the in-plane inverse mass (1/p + 1/r)/2, reduced by the squared mixed component over the normal component, times the other in-plane inverse mass 1/r, equals m_z/(p·r²). Here m_z = 2pr/(p + r) is the mass normal to the wall. -/
theorem product_of_in_plane_inverse_masses (p r : ℝ) (hp : 0 < p) (hr : 0 < r) :
    ((1 / p + 1 / r) / 2 - ((1 / p - 1 / r) / 2) ^ 2 / ((1 / p + 1 / r) / 2)) / r = 2 * p * r / (p + r) / (p * r ^ 2) := by
  field_simp
  ring

/-- For positive n and N, the mean potential energy N + 11n/16 and the kinetic energy (N + 11n/32)/2 add up to (3/2)(N + 55n/96), the subband energy of the trial envelope in units of q²z_c/ε. -/
theorem subband_energy_as_potential_plus_kinetic (n N : ℝ) (hn : 0 < n) (hN : 0 < N) :
    N + 11 * n / 16 + (N + 11 * n / 32) / 2 = 3 / 2 * (N + 55 * n / 96) := by
  ring

end InversionElectronsAtAWallOf
